import Mathlib

/-!
# Response of an Ellingham line to the latent heats and melting points of metal and oxide

A metal M and its monoxide MO react according to 2 M + O₂ = 2 MO. The metal melts at temperature Ts with latent heat L per mole of M; the oxide melts at Tq with latent heat Q per mole of MO. Both are pure phases, and the reaction heat capacity is taken as zero. At a temperature T > Tq > Ts, the standard reaction Gibbs energy per mole of O₂ (the Ellingham line) is

ΔG° = ΔH₀ − TΔS₀ + 2L(T/Ts − 1) − 2Q(T/Tq − 1).

The reaction enthalpy ΔH₀ and entropy ΔS₀ with both phases solid are held fixed, so L, Ts, Q and Tq act only through the melting contribution 2L(T/Ts − 1) − 2Q(T/Tq − 1). The theorems give the partial derivatives of this expression, assuming only that all five variables are positive.
-/

open Real

namespace ResponseOfAnEllinghamLineTo

/-- At fixed T, Ts, Tq and Q, the derivative of the melting contribution to ΔG° with respect to the metal's latent heat L is 2(T/Ts − 1). -/
theorem melting_contribution_deriv_metal_latent_heat (T Ts Tq L Q : ℝ) (hT : 0 < T) (hTs : 0 < Ts) (hTq : 0 < Tq) (hL : 0 < L) (hQ : 0 < Q) :
    deriv (fun L ↦ 2 * L * (T / Ts - 1) - 2 * Q * (T / Tq - 1)) L = 2 * (T / Ts - 1) := by
  have hder : HasDerivAt (fun L ↦ 2 * L * (T / Ts - 1) - 2 * Q * (T / Tq - 1)) _ L :=
    (((hasDerivAt_id' _).const_mul 2).mul_const (T / Ts - 1)).sub_const (2 * Q * (T / Tq - 1))
  rw [hder.deriv]
  ring

/-- At fixed T, Tq, L and Q, the derivative of the melting contribution to ΔG° with respect to the metal's melting point Ts is −2LT/Ts². -/
theorem melting_contribution_deriv_metal_melting_point (T Ts Tq L Q : ℝ) (hT : 0 < T) (hTs : 0 < Ts) (hTq : 0 < Tq) (hL : 0 < L) (hQ : 0 < Q) :
    deriv (fun Ts ↦ 2 * L * (T / Ts - 1) - 2 * Q * (T / Tq - 1)) Ts = (-2) * L * T / Ts ^ 2 := by
  have hder : HasDerivAt (fun Ts ↦ 2 * L * (T / Ts - 1) - 2 * Q * (T / Tq - 1)) _ Ts :=
    ((((hasDerivAt_const _ T).fun_div (hasDerivAt_id' _) (by positivity)).sub_const 1).const_mul (2 * L)).sub_const (2 * Q * (T / Tq - 1))
  rw [hder.deriv]
  ring

/-- At fixed T, Ts, Tq and L, the derivative of the melting contribution to ΔG° with respect to the oxide's latent heat Q is −2(T/Tq − 1). -/
theorem melting_contribution_deriv_oxide_latent_heat (T Ts Tq L Q : ℝ) (hT : 0 < T) (hTs : 0 < Ts) (hTq : 0 < Tq) (hL : 0 < L) (hQ : 0 < Q) :
    deriv (fun Q ↦ 2 * L * (T / Ts - 1) - 2 * Q * (T / Tq - 1)) Q = (-2) * (T / Tq - 1) := by
  have hder : HasDerivAt (fun Q ↦ 2 * L * (T / Ts - 1) - 2 * Q * (T / Tq - 1)) _ Q :=
    (((hasDerivAt_id' _).const_mul 2).mul_const (T / Tq - 1)).const_sub (2 * L * (T / Ts - 1))
  rw [hder.deriv]
  ring

/-- At fixed T, Ts, L and Q, the derivative of the melting contribution to ΔG° with respect to the oxide's melting point Tq is 2QT/Tq². -/
theorem melting_contribution_deriv_oxide_melting_point (T Ts Tq L Q : ℝ) (hT : 0 < T) (hTs : 0 < Ts) (hTq : 0 < Tq) (hL : 0 < L) (hQ : 0 < Q) :
    deriv (fun Tq ↦ 2 * L * (T / Ts - 1) - 2 * Q * (T / Tq - 1)) Tq = 2 * Q * T / Tq ^ 2 := by
  have hder : HasDerivAt (fun Tq ↦ 2 * L * (T / Ts - 1) - 2 * Q * (T / Tq - 1)) _ Tq :=
    ((((hasDerivAt_const _ T).fun_div (hasDerivAt_id' _) (by positivity)).sub_const 1).const_mul (2 * Q)).const_sub (2 * L * (T / Ts - 1))
  rw [hder.deriv]
  ring

end ResponseOfAnEllinghamLineTo
